import Mathlib

/-!
# Sensitivity of etch rates inferred from a conical dislocation pit in germanium

A dislocation normal to a flat germanium surface etches into a circular conical pit. Three lengths grow at constant positive rates: Aa is the growth rate of the pit's mouth radius, Bb that of the apex depth below the surrounding etched surface, and Uu that of the step from the masked original surface down to the flat etched surface. With c = √(Aa² + Bb²), the cone's half-angle θ satisfies sin θ = Aa/c.

If the surface recedes isotropically and the dislocation etches faster, the surface etch rate is Aa(c + Aa)/Bb and the rate along the dislocation is c(c + Aa)/Bb. Without assuming isotropy, the ratio of the wall's normal speed to the flat surface's speed is κ = (Aa/c)(1 + Bb/Uu). The theorems give logarithmic sensitivities x·∂(ln f)/∂x, the coefficients of first-order relative error propagation; log is the natural logarithm.
-/

open Real

namespace SensitivityOfEtchRatesInferredFrom

/-- At fixed depth rate Bb, the logarithmic sensitivity of c = √(Aa² + Bb²) to the radius rate Aa is Aa²/(Aa² + Bb²), which is sin²θ. -/
theorem log_sensitivity_of_c_to_radius_rate (Aa Bb : ℝ) (hAa : 0 < Aa) (hBb : 0 < Bb) :
    Aa * deriv (fun Aa ↦ log (√(Aa ^ 2 + Bb ^ 2))) Aa = Aa ^ 2 / (Aa ^ 2 + Bb ^ 2) := by
  have hder : HasDerivAt (fun Aa ↦ log (√(Aa ^ 2 + Bb ^ 2))) _ Aa :=
    ((((hasDerivAt_id' _).fun_pow 2).add_const (Bb ^ 2)).sqrt (by positivity)).log (by positivity)
  rw [hder.deriv]
  field_simp
  rw [Real.sq_sqrt (by positivity)]
  ring

/-- At fixed depth rate Bb, the logarithmic sensitivity of c + Aa, a factor in both etch rates, to the radius rate Aa is Aa/c, which is sin θ. -/
theorem log_sensitivity_of_c_plus_radius_rate_to_radius_rate (Aa Bb : ℝ) (hAa : 0 < Aa) (hBb : 0 < Bb) :
    Aa * deriv (fun Aa ↦ log (√(Aa ^ 2 + Bb ^ 2) + Aa)) Aa = Aa / √(Aa ^ 2 + Bb ^ 2) := by
  have hder : HasDerivAt (fun Aa ↦ log (√(Aa ^ 2 + Bb ^ 2) + Aa)) _ Aa :=
    (((((hasDerivAt_id' _).fun_pow 2).add_const (Bb ^ 2)).sqrt (by positivity)).fun_add (hasDerivAt_id' _)).log (by positivity)
  rw [hder.deriv]
  field_simp
  ring

/-- At fixed Aa and Bb, the logarithmic sensitivity of the wall-to-surface speed ratio κ to the step rate Uu is −Bb/(Uu + Bb). -/
theorem log_sensitivity_of_speed_ratio_to_step_rate (Aa Bb Uu : ℝ) (hAa : 0 < Aa) (hBb : 0 < Bb) (hUu : 0 < Uu) :
    Uu * deriv (fun Uu ↦ log (Aa / √(Aa ^ 2 + Bb ^ 2) * (1 + Bb / Uu))) Uu = (-Bb) / (Uu + Bb) := by
  have hder : HasDerivAt (fun Uu ↦ log (Aa / √(Aa ^ 2 + Bb ^ 2) * (1 + Bb / Uu))) _ Uu :=
    ((((hasDerivAt_const _ Bb).fun_div (hasDerivAt_id' _) (by positivity)).const_add 1).const_mul (Aa / √(Aa ^ 2 + Bb ^ 2))).log (by positivity)
  rw [hder.deriv]
  field_simp
  ring

end SensitivityOfEtchRatesInferredFrom
